# Regularisation by mutual information raises the optimal transport cost on finitely many sites by at most ε times the Shannon entropy

Suppose a strong-coupling interaction energy is computed by optimal transport with an entropic term of strength $\varepsilon$ added to the cost. The iteration may converge to many digits, but it converges to the optimum of a modified problem. Without a bound on the effect of the modification, those digits do not say how far the result lies from the transport cost that was wanted.

For two particles on finitely many sites, with the same prescribed one-particle distribution $\mu$, the error has a definite sign and a simple bound:
$$
\mathrm{OT}\le \mathrm{OT}_\varepsilon\le \mathrm{OT}+\varepsilon H(\mu),\qquad H(\mu)=-\sum_x \mu_x\log\mu_x .
$$
Here $\mathrm{OT}$ is the smallest interaction cost compatible with $\mu$, and $\mathrm{OT}_\varepsilon$ is the smallest value when $\varepsilon\ge0$ times the mutual information of the two positions is added to that cost. Other conventions for the entropic term shift the optimal value, as the last section explains. For a two-electron density on a finite grid with a finite interaction, this bounds the regularisation error in the strictly correlated interaction energy.

## Two particles with a prescribed density

The sites form a finite type `ι`. They may be grid points or lattice sites, and no geometry is attached to them.

```lean
import Mathlib

open Filter Topology

namespace EntropicTransportBias

noncomputable section

variable {ι : Type*} [Fintype ι]
```

A joint distribution $P_{xy}$ gives the probability of finding particle one at $x$ and particle two at $y$. It is a coupling of $\mu$ with itself if
$$
P_{xy}\ge 0,\qquad \sum_y P_{xy}=\mu_x,\qquad \sum_x P_{xy}=\mu_y .
$$
For a two-electron density $\rho$, the normalised vector is $\mu=\rho/2$. The three fields of `IsCoupling` are these three conditions. Exchange symmetry of $P$ is not imposed. If $C$ is symmetric, averaging $P$ with its transpose gives a symmetric coupling of the same interaction cost.

```lean
/-- A coupling: a nonnegative joint distribution of two particles on the sites,
both of whose one-particle marginals equal `μ`. -/
structure IsCoupling (μ : ι → ℝ) (P : ι → ι → ℝ) : Prop where
  nonneg : ∀ x y, 0 ≤ P x y
  row : ∀ x, ∑ y, P x y = μ x
  col : ∀ y, ∑ x, P x y = μ y
```

With a real cost $C_{xy}$, the expected interaction is
$$
T(P)=\sum_{x,y}C_{xy}P_{xy}.
$$
The cost can have either sign and need not be symmetric, but every entry is finite. A Coulomb repulsion therefore needs a finite value at coincidence, for instance from softening or from an on-site integral.

```lean
/-- The expected interaction cost of a joint distribution. -/
def transportCost (C P : ι → ι → ℝ) : ℝ := ∑ x, ∑ y, C x y * P x y
```

The regularising term measures the departure from independent particles:
$$
I(P)=\sum_{x,y}P_{xy}\log\frac{P_{xy}}{\mu_x\mu_y}.
$$
Logarithms are natural. Empty sites are allowed: if $\mu_x=0$, the coupling vanishes on that row and column, and Lean's conventions for division by zero and $\log 0$ make the corresponding terms zero, as the usual rule $0\log 0=0$ requires.

```lean
/-- The relative entropy of `P` with respect to the uncorrelated product of `μ` with itself. -/
def mutualInfo (μ : ι → ℝ) (P : ι → ι → ℝ) : ℝ :=
  ∑ x, ∑ y, P x y * Real.log (P x y / (μ x * μ y))
```

The Shannon entropy $H(\mu)$ is defined with the sign inside the sum.

```lean
/-- The Shannon entropy of the site occupations. -/
def entropy (μ : ι → ℝ) : ℝ := ∑ x, -(μ x * Real.log (μ x))
```

The regularised functional is
$$
F_\varepsilon(P)=T(P)+\varepsilon I(P),
$$
so $\varepsilon$ has the units of the interaction energy.

```lean
/-- The interaction cost plus `ε` times the mutual information. -/
def entropicCost (C : ι → ι → ℝ) (μ : ι → ℝ) (ε : ℝ) (P : ι → ι → ℝ) : ℝ :=
  transportCost C P + ε * mutualInfo μ P
```

The two optimal values are infima over the same set of couplings. The first is $\mathrm{OT}=\inf_P T(P)$. The transport problem is the starting point here; its derivation as a limit of the interacting quantum problem is not part of the development.

```lean
/-- The optimal transport cost: the infimum of the interaction cost over all couplings. -/
def OT (C : ι → ι → ℝ) (μ : ι → ℝ) : ℝ :=
  sInf (transportCost C '' {P | IsCoupling μ P})
```

The second is $\mathrm{OT}_\varepsilon=\inf_P F_\varepsilon(P)$, written `OTe C μ ε` in the code.

```lean
/-- The entropically regularised optimal cost at regularisation strength `ε`. -/
def OTe (C : ι → ι → ℝ) (μ : ι → ℝ) (ε : ℝ) : ℝ :=
  sInf (entropicCost C μ ε '' {P | IsCoupling μ P})
```

One particular coupling is needed below. It places both particles on the same site:
$$
D_{xy}=\mu_x\,\delta_{xy}.
$$
For a repulsive interaction this is usually a poor candidate for the minimum, but it has the right marginals.

```lean
/-- The perfectly correlated distribution, with both particles on the same site. -/
def diagonalPlan [DecidableEq ι] (μ : ι → ℝ) : ι → ι → ℝ :=
  fun x y => if x = y then μ x else 0
```

## The cost is bounded below

All entries of a coupling are nonnegative, so a single entry cannot exceed the sum of its row or of its column:
$$
P_{xy}\le\mu_x,\qquad P_{xy}\le\mu_y .
$$
The proof applies `Finset.single_le_sum` once to the row and once to the column, then replaces each sum by its marginal.

```lean
/-- A joint probability is at most either of its two marginal probabilities. -/
theorem IsCoupling.le_marginals {μ : ι → ℝ} {P : ι → ι → ℝ} (hP : IsCoupling μ P) (x y : ι) :
    P x y ≤ μ x ∧ P x y ≤ μ y :=
  ⟨(Finset.single_le_sum (f := fun j => P x j) (fun j _ => hP.nonneg x j)
      (Finset.mem_univ y)).trans_eq (hP.row x),
   (Finset.single_le_sum (f := fun i => P i y) (fun i _ => hP.nonneg i y)
      (Finset.mem_univ x)).trans_eq (hP.col y)⟩
```

It follows that
$$
C_{xy}P_{xy}\ge -|C_{xy}|P_{xy}\ge -|C_{xy}|\mu_x ,
$$
and summation gives $T(P)\ge-\sum_{x,y}|C_{xy}|\mu_x$. The right-hand side does not depend on $P$, so the infimum of $T$ cannot run off to $-\infty$. In the proof, `h1` is the first inequality and `h2` supplies the second.

```lean
/-- The interaction cost has a lower bound common to all couplings. -/
theorem transportCost_lower_bound (C : ι → ι → ℝ) {μ : ι → ℝ} {P : ι → ι → ℝ}
    (hP : IsCoupling μ P) : ∑ x, ∑ y, -(|C x y| * μ x) ≤ transportCost C P := by
  unfold transportCost
  refine Finset.sum_le_sum fun x _ => Finset.sum_le_sum fun y _ => ?_
  have h1 := mul_le_mul_of_nonneg_right (neg_abs_le (C x y)) (hP.nonneg x y)
  have h2 := mul_le_mul_of_nonneg_left (hP.le_marginals x y).1 (abs_nonneg (C x y))
  linarith
```

## Mutual information lies between zero and the entropy

For the lower bound, take first $P_{xy}>0$. Both marginals are then positive, and $t=\mu_x\mu_y/P_{xy}$ is well defined. From $\log t\le t-1$,
$$
P_{xy}\log\frac{P_{xy}}{\mu_x\mu_y}=-P_{xy}\log t\ge P_{xy}(1-t)=P_{xy}-\mu_x\mu_y .
$$
If $P_{xy}=0$, the left side is zero and the right side is $-\mu_x\mu_y\le0$, so the inequality still holds. Summing the right side over $y$ gives
$$
\sum_y(P_{xy}-\mu_x\mu_y)=\mu_x-\mu_x\sum_y\mu_y=0,
$$
where the normalisation $\sum_y\mu_y=1$ enters. Hence $I(P)\ge0$.

The code first proves the vanishing sum as `hz`, then compares the double sums term by term. The case split on $P_{xy}$ is the one just made, and `hl` is the logarithmic inequality.

```lean
/-- The mutual information of a coupling of a probability vector with itself is nonnegative. -/
theorem mutualInfo_nonneg {μ : ι → ℝ} {P : ι → ι → ℝ} (hμ : ∑ x, μ x = 1)
    (hP : IsCoupling μ P) : 0 ≤ mutualInfo μ P := by
  have hz : ∑ x, ∑ y, (P x y - μ x * μ y) = 0 := by
    have h : ∀ x, ∑ y, (P x y - μ x * μ y) = 0 := by
      intro x
      rw [Finset.sum_sub_distrib, ← Finset.mul_sum, hP.row, hμ, mul_one, sub_self]
    exact Finset.sum_eq_zero fun x _ => h x
  rw [← hz]
  unfold mutualInfo
  refine Finset.sum_le_sum fun x _ => Finset.sum_le_sum fun y _ => ?_
  obtain ⟨hx, hy⟩ := hP.le_marginals x y
  rcases (hP.nonneg x y).eq_or_lt with h0 | hpos
  · rw [← h0] at hx hy ⊢
    have := mul_nonneg hx hy
    simp only [zero_mul]
    linarith
  · -- the elementary inequality log t ≤ t - 1 at t = μ x μ y / P x y
    have hq : 0 < μ x * μ y := mul_pos (hpos.trans_le hx) (hpos.trans_le hy)
    have hl := Real.log_le_sub_one_of_pos (div_pos hq hpos)
    have hi : Real.log (P x y / (μ x * μ y)) = -Real.log (μ x * μ y / P x y) := by
      rw [← Real.log_inv, inv_div]
    have hm := mul_le_mul_of_nonneg_left hl hpos.le
    have hc : P x y * (μ x * μ y / P x y - 1) = μ x * μ y - P x y := by
      rw [mul_sub, mul_div_cancel₀ _ hpos.ne', mul_one]
    rw [hc] at hm
    rw [hi]
    linarith
```

For the upper bound, again take $P_{xy}>0$. Since $P_{xy}\le\mu_x$,
$$
\log\frac{P_{xy}}{\mu_x\mu_y}=\log P_{xy}-\log\mu_x-\log\mu_y\le-\log\mu_y .
$$
Multiplication by $P_{xy}$ gives a bound on each term, which holds trivially when $P_{xy}=0$. The sum over $x$ then produces the other marginal:
$$
I(P)\le\sum_y\Bigl(\sum_xP_{xy}\Bigr)(-\log\mu_y)=-\sum_y\mu_y\log\mu_y=H(\mu).
$$
In words, one particle's position cannot carry more information about the other's than there is uncertainty in the other's. The identity `hs` evaluates the final sum by exchanging the order of summation, and `Real.log_le_log` provides the comparison of logarithms.

```lean
/-- The mutual information of a coupling is at most the Shannon entropy of its marginal. -/
theorem mutualInfo_le_entropy {μ : ι → ℝ} {P : ι → ι → ℝ} (hP : IsCoupling μ P) :
    mutualInfo μ P ≤ entropy μ := by
  have hs : ∑ x, ∑ y, P x y * -Real.log (μ y) = entropy μ := by
    rw [Finset.sum_comm]
    unfold entropy
    refine Finset.sum_congr rfl fun y _ => ?_
    rw [← Finset.sum_mul, hP.col, mul_neg]
  rw [← hs]
  unfold mutualInfo
  refine Finset.sum_le_sum fun x _ => Finset.sum_le_sum fun y _ => ?_
  obtain ⟨hx, hy⟩ := hP.le_marginals x y
  rcases (hP.nonneg x y).eq_or_lt with h0 | hpos
  · simp [← h0]
  · -- P x y ≤ μ x removes one marginal from the logarithm
    have hμx := hpos.trans_le hx
    have hμy := hpos.trans_le hy
    refine mul_le_mul_of_nonneg_left ?_ hpos.le
    rw [Real.log_div hpos.ne' (mul_pos hμx hμy).ne', Real.log_mul hμx.ne' hμy.ne']
    have := Real.log_le_log hpos hx
    linarith
```

The diagonal coupling attains this bound. Its off-diagonal terms vanish, and a site with $\mu_x>0$ contributes
$$
\mu_x\log\frac{\mu_x}{\mu_x^2}=-\mu_x\log\mu_x,
$$
so $I(D)=H(\mu)$. The bound on the information is therefore sharp for every nonnegative $\mu$. This does not make the bound on the energy error sharp for every cost, because $D$ need not be close to optimal.

The theorem also establishes that $D$ is a coupling. `Finset.sum_eq_single` reduces each inner sum to its diagonal term.

```lean
/-- The perfectly correlated distribution is a coupling, and its mutual information equals
the Shannon entropy. -/
theorem diagonalPlan_sharp [DecidableEq ι] {μ : ι → ℝ} (h0 : ∀ x, 0 ≤ μ x) :
    IsCoupling μ (diagonalPlan μ) ∧ mutualInfo μ (diagonalPlan μ) = entropy μ := by
  refine ⟨⟨fun x y => ?_, fun x => ?_, fun y => ?_⟩, ?_⟩
  · unfold diagonalPlan
    split_ifs
    · exact h0 x
    · exact le_rfl
  · simp [diagonalPlan]
  · simp [diagonalPlan]
  · unfold mutualInfo entropy
    refine Finset.sum_congr rfl fun x _ => ?_
    rw [Finset.sum_eq_single x (fun y _ hy => by simp [diagonalPlan, hy.symm])
      (fun h => absurd (Finset.mem_univ x) h)]
    have hd : diagonalPlan μ x x = μ x := by simp [diagonalPlan]
    rw [hd]
    by_cases hx : μ x = 0
    · simp [hx]
    · rw [Real.log_div hx (mul_ne_zero hx hx), Real.log_mul hx hx]
      ring
```

## From each coupling to the optimal values

Let $\mu$ be nonnegative and normalised, and let $\varepsilon\ge0$. For every coupling, $I(P)\ge0$ gives
$$
\mathrm{OT}\le T(P)\le T(P)+\varepsilon I(P)=F_\varepsilon(P).
$$
Thus $\mathrm{OT}$ is a lower bound for all values of $F_\varepsilon$, and so $\mathrm{OT}\le\mathrm{OT}_\varepsilon$. In the other direction, $I(P)\le H(\mu)$ gives
$$
\mathrm{OT}_\varepsilon\le F_\varepsilon(P)\le T(P)+\varepsilon H(\mu).
$$
Hence $\mathrm{OT}_\varepsilon-\varepsilon H(\mu)\le T(P)$ for every $P$, and the infimum over $P$ yields the upper bound.

The hypotheses `h0`, `hμ` and `hε` of `entropic_bias` are nonnegativity, normalisation and $\varepsilon\ge0$. The conclusion is the pair of inequalities, with no assumption that either infimum is attained. With a single site, $H(\mu)=0$ and the two costs coincide.

In the proof, `hne` uses the diagonal coupling to show that there is something to minimise over, while `hb` and `hbe` give the lower bounds for the two functionals. The lemma `csInf_le` places an infimum below each value, and `le_csInf` places a common lower bound below the infimum. The two bullets follow the two displayed chains.

```lean
/-- Linear bias bound: entropic regularisation never lowers the optimal transport cost, and
raises it by at most `ε` times the Shannon entropy of the marginal. -/
theorem entropic_bias (C : ι → ι → ℝ) {μ : ι → ℝ} (h0 : ∀ x, 0 ≤ μ x) (hμ : ∑ x, μ x = 1)
    {ε : ℝ} (hε : 0 ≤ ε) :
    OT C μ ≤ OTe C μ ε ∧ OTe C μ ε ≤ OT C μ + ε * entropy μ := by
  classical
  have hne : {P | IsCoupling μ P}.Nonempty := ⟨diagonalPlan μ, (diagonalPlan_sharp h0).1⟩
  have hb : BddBelow (transportCost C '' {P | IsCoupling μ P}) := by
    refine ⟨∑ x, ∑ y, -(|C x y| * μ x), ?_⟩
    rintro _ ⟨P, hP, rfl⟩
    exact transportCost_lower_bound C hP
  have hbe : BddBelow (entropicCost C μ ε '' {P | IsCoupling μ P}) := by
    refine ⟨∑ x, ∑ y, -(|C x y| * μ x), ?_⟩
    rintro _ ⟨P, hP, rfl⟩
    have h1 := transportCost_lower_bound C hP
    have h2 := mul_nonneg hε (mutualInfo_nonneg hμ hP)
    unfold entropicCost
    linarith
  constructor
  · -- the information penalty is nonnegative for every coupling
    refine le_csInf (hne.image _) ?_
    rintro _ ⟨P, hP, rfl⟩
    have h1 : OT C μ ≤ transportCost C P := csInf_le hb ⟨P, hP, rfl⟩
    have h2 := mul_nonneg hε (mutualInfo_nonneg hμ hP)
    unfold entropicCost
    linarith
  · -- the penalty is at most ε H for every coupling
    rw [← sub_le_iff_le_add]
    refine le_csInf (hne.image _) ?_
    rintro _ ⟨P, hP, rfl⟩
    have h1 : OTe C μ ε ≤ entropicCost C μ ε P := csInf_le hbe ⟨P, hP, rfl⟩
    have h2 := mul_le_mul_of_nonneg_left (mutualInfo_le_entropy hP) hε
    unfold entropicCost at h1
    linarith
```

## The interaction cost of a regularised minimiser

A calculation also returns a coupling, whose interaction cost can be evaluated without the entropic term. Suppose $P$ minimises $F_\varepsilon$. For any other coupling $Q$,
$$
T(P)\le F_\varepsilon(P)\le F_\varepsilon(Q)\le T(Q)+\varepsilon H(\mu).
$$
Taking the infimum over $Q$ gives $T(P)\le\mathrm{OT}+\varepsilon H(\mu)$. Minimality is the hypothesis `hmin`; the existence of a minimiser is assumed. The three numbered facts in the proof are the minimality of $P$, the nonnegative penalty of $P$ and the bounded penalty of $Q$.

```lean
/-- A coupling that minimises the regularised functional has an interaction cost within
`ε` times the Shannon entropy of the unregularised optimum. -/
theorem regularised_plan_cost (C : ι → ι → ℝ) {μ : ι → ℝ} (hμ : ∑ x, μ x = 1)
    {ε : ℝ} (hε : 0 ≤ ε) {P : ι → ι → ℝ} (hP : IsCoupling μ P)
    (hmin : ∀ Q, IsCoupling μ Q → entropicCost C μ ε P ≤ entropicCost C μ ε Q) :
    transportCost C P ≤ OT C μ + ε * entropy μ := by
  have hne : {Q | IsCoupling μ Q}.Nonempty := ⟨P, hP⟩
  rw [← sub_le_iff_le_add]
  refine le_csInf (hne.image _) ?_
  rintro _ ⟨Q, hQ, rfl⟩
  have h1 := hmin Q hQ
  have h2 := mul_nonneg hε (mutualInfo_nonneg hμ hP)
  have h3 := mul_le_mul_of_nonneg_left (mutualInfo_le_entropy hQ) hε
  unfold entropicCost at h1
  linarith
```

## The limit of vanishing regularisation

Both outer members of
$$
\mathrm{OT}\le\mathrm{OT}_\varepsilon\le\mathrm{OT}+\varepsilon H(\mu)
$$
tend to $\mathrm{OT}$ as $\varepsilon$ decreases to zero, so $\mathrm{OT}_\varepsilon$ does too. The filter `𝓝[>] 0` expresses the approach through positive values. The proof obtains the limit of the upper member from continuity and then applies the squeeze theorem. The statement concerns the optimal values, not the convergence of the minimising couplings.

```lean
/-- The regularised optimal cost converges to the optimal transport cost as `ε` decreases
to zero. -/
theorem tendsto_OTe (C : ι → ι → ℝ) {μ : ι → ℝ} (h0 : ∀ x, 0 ≤ μ x) (hμ : ∑ x, μ x = 1) :
    Tendsto (fun ε => OTe C μ ε) (𝓝[>] 0) (𝓝 (OT C μ)) := by
  have hc : Continuous fun ε : ℝ => OT C μ + ε * entropy μ := by fun_prop
  have hu : Tendsto (fun ε : ℝ => OT C μ + ε * entropy μ) (𝓝[>] 0) (𝓝 (OT C μ)) := by
    have h := hc.tendsto 0
    simp only [zero_mul, add_zero] at h
    exact h.mono_left nhdsWithin_le_nhds
  refine tendsto_of_tendsto_of_tendsto_of_le_of_le' tendsto_const_nhds hu ?_ ?_
  · filter_upwards [self_mem_nhdsWithin] with ε hε
    exact (entropic_bias C h0 hμ (le_of_lt hε)).1
  · filter_upwards [self_mem_nhdsWithin] with ε hε
    exact (entropic_bias C h0 hμ (le_of_lt hε)).2

end

end EntropicTransportBias
```

```lean
#print axioms EntropicTransportBias.entropic_bias
#print axioms EntropicTransportBias.regularised_plan_cost
#print axioms EntropicTransportBias.tendsto_OTe
```

```
'EntropicTransportBias.entropic_bias' depends on axioms: [propext, Classical.choice, Quot.sound]
'EntropicTransportBias.regularised_plan_cost' depends on axioms: [propext, Classical.choice, Quot.sound]
'EntropicTransportBias.tendsto_OTe' depends on axioms: [propext, Classical.choice, Quot.sound]
```

## Choosing ε in a Sinkhorn calculation

For $\varepsilon>0$, a Sinkhorn code represents the regularised coupling as
$$
P_{xy}=a_x\,\mu_x\,e^{-C_{xy}/\varepsilon}\,\mu_y\,b_y
$$
and updates the positive factors $a$ and $b$ in turn until both marginals agree with $\mu$. If the regularisation error in the energy is to stay below a tolerance $\delta$, and $H(\mu)>0$, it suffices to take $\varepsilon\le\delta/H(\mu)$. The entropy is computed from the input density before the iteration starts. The estimate covers the regularisation error alone; incomplete convergence and the discretisation of space add their own errors.

The reported energy depends on the code's entropy convention. Some codes penalise $\sum_{x,y}P_{xy}\log P_{xy}$ instead of $I(P)$. For a coupling of $\mu$ with itself,
$$
\sum_{x,y}P_{xy}\log P_{xy}=I(P)-2H(\mu),
$$
so the minimiser is the same, but $2\varepsilon H(\mu)$ must be added to the optimal value before it is compared with the bounds above. Evaluating $T(P)$ directly from the converged coupling avoids this conversion.
